import Mathlib

/-!
# Direction invariants of a cubic polarization near [111] and in the {110} mirror planes

A cubic crystal with uniform polarization and no applied field has a Landau free energy invariant under m3̄m. At fixed polarization length, it depends on direction only through s₂ = u₁u₂ + u₂u₃ + u₃u₁ and s₃ = u₁u₂u₃. Here u₁, u₂, u₃ are the squared components of the unit polarization vector along the cubic axes, and they sum to 1.

The symbols d1, d2, d3 are the deviations of u₁, u₂, u₃ from 1/3, their value in the rhombohedral direction [111]; they sum to zero.

In a {110} mirror plane, (u₁, u₂, u₃) = (t, t, 1 − 2t) and s₃ = t² − 2t³. The symbol rr stands for √(1 − 3s₂), so t = (1 ∓ rr)/3. The monoclinic directions M_A have 0 < t < 1/3, and M_B have 1/3 < t < 1/2.
-/

open Real

namespace DirectionInvariantsOfACubicPolarization

/-- For squared components 1/3 + d1, 1/3 + d2, 1/3 + d3 with deviations summing to zero, the invariant s₂ equals 1/3 − (d1² + d2² + d3²)/2. -/
theorem s2_in_deviations_from_rhombohedral (d1 d2 d3 : ℝ) (ed3 : d3 = (-d1) - d2) :
    (1 / 3 + d1) * (1 / 3 + d2) + (1 / 3 + d2) * (1 / 3 + d3) + (1 / 3 + d3) * (1 / 3 + d1) = 1 / 3 - (d1 ^ 2 + d2 ^ 2 + d3 ^ 2) / 2 := by
  subst ed3
  ring

/-- For squared components 1/3 + d1, 1/3 + d2, 1/3 + d3 with deviations summing to zero, the invariant s₃ equals 1/27 − (d1² + d2² + d3²)/6 + d1·d2·d3. -/
theorem s3_in_deviations_from_rhombohedral (d1 d2 d3 : ℝ) (ed3 : d3 = (-d1) - d2) :
    (1 / 3 + d1) * (1 / 3 + d2) * (1 / 3 + d3) = 1 / 27 - (d1 ^ 2 + d2 ^ 2 + d3 ^ 2) / 6 + d1 * d2 * d3 := by
  subst ed3
  ring

/-- On the M_A branch t = (1 − rr)/3 with rr > 0, the invariant s₃ = t² − 2t³ equals (1 − 3rr² + 2rr³)/27. -/
theorem s3_on_monoclinic_a_branch (rr : ℝ) (hrr : 0 < rr) :
    ((1 - rr) / 3) ^ 2 - 2 * ((1 - rr) / 3) ^ 3 = (1 - 3 * rr ^ 2 + 2 * rr ^ 3) / 27 := by
  ring

/-- On the M_B branch t = (1 + rr)/3 with rr > 0, the invariant s₃ = t² − 2t³ equals (1 − 3rr² − 2rr³)/27. -/
theorem s3_on_monoclinic_b_branch (rr : ℝ) (hrr : 0 < rr) :
    ((1 + rr) / 3) ^ 2 - 2 * ((1 + rr) / 3) ^ 3 = (1 - 3 * rr ^ 2 - 2 * rr ^ 3) / 27 := by
  ring

end DirectionInvariantsOfACubicPolarization
